import Mathlib

/-!
# Range-separated hybrids: steps toward the asymptotic potential

A finite molecule of net charge Qn is described by one determinant, in atomic units. Fock exchange uses the interaction [α + β erf(ωs)]/s at electron separation s, with ω > 0 and long-range fraction lam = α + β.

The semilocal exchange energy density is −n^(4/3)F, where n is the one-spin density and x = |∇n|/n^(4/3). FB = x/(6 Lx), with Lx = ln 2x, is the large-x form of F in B88 exchange. At radius r, ntail = exp(−2kr)/r is a model spherical density tail with decay parameter k; atail denotes 2k + 1/r.

A weight eta of the highest occupied orbital is moved into a packet at distance R, not overlapping the molecule. At large R, the direction-averaged energy relative to infinite separation has the electrostatic term −eta(Qn + eta)/R and the Fock term −eta(1 − eta)lam/R.
-/

open Real

namespace RangeSeparatedHybridsStepsTowardThe

/-- For r > 0 and k > 0, the density tail n = exp(−2kr)/r has the decay rate −(dn/dr)/n = 2k + 1/r. -/
theorem density_tail_decay_rate (r k atail ntail : ℝ) (hr : 0 < r) (hk : 0 < k) (eatail : atail = 2 * k + 1 / r)
    (entail : ntail = exp ((-2) * k * r) / r) :
    (-deriv (fun r ↦ exp ((-2) * k * r) / r) r) / ntail = atail := by
  subst entail eatail
  have hder : HasDerivAt (fun r ↦ exp ((-2) * k * r) / r) _ r :=
    ((hasDerivAt_id' _).const_mul ((-2) * k)).exp.fun_div (hasDerivAt_id' _) (by positivity)
  rw [hder.deriv]
  field_simp
  ring

/-- For x > 0 with ln 2x ≠ 0, the large-x B88 form F = x/(6 ln 2x) satisfies F − x dF/dx = x/(6 (ln 2x)²). -/
theorem b88_large_x_factor_sub_x_mul_deriv (x Lx FB : ℝ) (hx : 0 < x) (hne : 6 * Lx ≠ 0) (hne1 : 6 * log (2 * x) ≠ 0)
    (hne2 : 6 * Lx ^ 2 ≠ 0) (eLx : Lx = log (2 * x)) (eFB : FB = x / (6 * Lx)) :
    FB - x * deriv (fun x ↦ x / (6 * log (2 * x))) x = x / (6 * Lx ^ 2) := by
  subst eFB eLx
  have hder : HasDerivAt (fun x ↦ x / (6 * log (2 * x))) _ x :=
    (hasDerivAt_id' _).fun_div ((((hasDerivAt_id' _).const_mul 2).log (by positivity)).const_mul 6) hne1
  rw [hder.deriv]
  field_simp
  ring

/-- For x > 0 with ln 2x ≠ 0, the large-x B88 form F = x/(6 ln 2x) has the derivative dF/dx = 1/(6 ln 2x) − 1/(6 (ln 2x)²). -/
theorem b88_large_x_factor_deriv (x Lx : ℝ) (hx : 0 < x) (hne : 6 * log (2 * x) ≠ 0) (hne1 : 6 * Lx ≠ 0)
    (hne2 : 6 * Lx ^ 2 ≠ 0) (eLx : Lx = log (2 * x)) :
    deriv (fun x ↦ x / (6 * log (2 * x))) x = 1 / (6 * Lx) - 1 / (6 * Lx ^ 2) := by
  subst eLx
  have hder : HasDerivAt (fun x ↦ x / (6 * log (2 * x))) _ x :=
    (hasDerivAt_id' _).fun_div ((((hasDerivAt_id' _).const_mul 2).log (by positivity)).const_mul 6) hne
  rw [hder.deriv]
  field_simp

/-- For positive eta, Qn and lam, the electrostatic and Fock coefficients of 1/R in the energy of the displaced charge add up to the term −eta(Qn + 1), linear in eta, plus the term (1 − lam) eta (1 − eta). -/
theorem displaced_charge_coefficient_eq_linear_add_quadratic (eta Qn lam : ℝ) (heta : 0 < eta) (hQn : 0 < Qn) (hlam : 0 < lam) :
    (-eta) * (Qn + eta) - eta * (1 - eta) * lam = (-eta) * (Qn + 1) + (1 - lam) * eta * (1 - eta) := by
  ring

end RangeSeparatedHybridsStepsTowardThe
